import Mathlib

/-!
# Partial-wave truncation and extrapolation of the electron–electron contact density

Two electrons in a singlet S state move about a nucleus (atomic units); u is their mutual distance. The wave function's Legendre expansion is cut after l=L; X=L+1, treated as real, counts the retained partial waves. With both electrons at radius r, the truncated series of u has the value r·sX at coalescence, where sX=4X/(4X²−1) is taken as given. Through Kato's cusp condition, ∂Ψ/∂u=Ψ/2 at u=0, this causes an error of order 1/X in the contact density ⟨δ(r₁−r₂)⟩.

For truncated values E(X) of a fixed multiple of this density, the two-point extrapolation rule is X·E(X)−(X−1)·E(X−1). In the theorem on its error, E(X)=z+a/X+y/X², so z is the limit, a the coefficient of 1/X and y that of 1/X². In the shifted-rule theorem, a is instead a shift that changes the rule's weights to X+a and X+a−1.
-/

open Real

namespace PartialWaveTruncationAndExtrapolationOf

/-- The coalescence factor sX = 4X/(4X²−1) equals 1/(2L+1) + 1/(2L+3), with L = X−1. -/
theorem coalescence_factor_eq_sum_of_two_fractions (X sX : ℝ) (hX : 0 < X) (hne : 4 * X ^ 2 - 1 ≠ 0) (hne1 : 2 * (X - 1) + 1 ≠ 0)
    (hne2 : 2 * (X - 1) + 3 ≠ 0) (esX : sX = 4 * X / (4 * X ^ 2 - 1)) :
    sX = 1 / (2 * (X - 1) + 1) + 1 / (2 * (X - 1) + 3) := by
  subst esX
  field_simp
  ring

/-- The coalescence factor sX is the sum of the inverse-linear term 1/X and the remainder 1/(X(4X²−1)). -/
theorem coalescence_factor_eq_inverse_linear_plus_remainder (X sX : ℝ) (hX : 0 < X) (hne : 4 * X ^ 2 - 1 ≠ 0) (hne1 : X * (4 * X ^ 2 - 1) ≠ 0)
    (esX : sX = 4 * X / (4 * X ^ 2 - 1)) :
    sX = 1 / X + 1 / (X * (4 * X ^ 2 - 1)) := by
  subst esX
  field_simp
  ring

/-- The mean of 1/(l(l+1)) over the last retained partial wave, l = X−1, and the first omitted one, l = X, is 1/(X²−1). -/
theorem mean_of_inverse_legendre_eigenvalues (X : ℝ) (hX : 0 < X) (hne : (X - 1) * X ≠ 0) (hne1 : X ^ 2 - 1 ≠ 0) :
    (1 / ((X - 1) * X) + 1 / (X * (X + 1))) / 2 = 1 / (X ^ 2 - 1) := by
  grind

/-- For u > 0, the kinetic term −(2/u)·d/du and the repulsion 1/u, applied to the cusp factor 1 + u/2, add up to the constant 1/2. -/
theorem cusp_factor_cancels_coulomb_singularity (u : ℝ) (hu : 0 < u) :
    (-2) / u * deriv (fun u ↦ 1 + u / 2) u + (1 + u / 2) / u = 1 / 2 := by
  have hder : HasDerivAt (fun u ↦ 1 + u / 2) _ u :=
    ((hasDerivAt_id' _).div_const 2).const_add 1
  rw [hder.deriv]
  field_simp
  ring

/-- For truncated values z + a/X + y/X² with positive z, a and y, the two-point rule removes the term a/X and gives the limit z with the error −y/(X(X−1)). -/
theorem two_point_rule_error (y z a X : ℝ) (hy : 0 < y) (hz : 0 < z) (ha : 0 < a) (hX : 0 < X) (hne : X - 1 ≠ 0)
    (hne1 : (X - 1) ^ 2 ≠ 0) (hne2 : X * (X - 1) ≠ 0) :
    X * (z + a / X + y / X ^ 2) - (X - 1) * (z + a / (X - 1) + y / (X - 1) ^ 2) = z - y / (X * (X - 1)) := by
  field_simp
  ring

/-- The coalescence factor at X minus its value at X−1 is −4/((2X−3)(2X+1)). -/
theorem coalescence_factor_successive_difference (X sX : ℝ) (hX : 0 < X) (hne : 4 * X ^ 2 - 1 ≠ 0) (hne1 : 4 * (X - 1) ^ 2 - 1 ≠ 0)
    (hne2 : (2 * X - 3) * (2 * X + 1) ≠ 0) (esX : sX = 4 * X / (4 * X ^ 2 - 1)) :
    sX - 4 * (X - 1) / (4 * (X - 1) ^ 2 - 1) = (-4) / ((2 * X - 3) * (2 * X + 1)) := by
  subst esX
  grind

/-- Applied to the coalescence factor, the two-point rule with weights X+a and X+a−1, for a shift a > 0, leaves the residue −4(1+a(2X−1))/((2X−3)(2X−1)(2X+1)). -/
theorem shifted_rule_residue_of_coalescence_factor (a X sX : ℝ) (ha : 0 < a) (hX : 0 < X) (hne : 4 * X ^ 2 - 1 ≠ 0)
    (hne1 : 4 * (X - 1) ^ 2 - 1 ≠ 0) (hne2 : (2 * X - 3) * (2 * X - 1) * (2 * X + 1) ≠ 0)
    (esX : sX = 4 * X / (4 * X ^ 2 - 1)) :
    (X + a) * sX - (X + a - 1) * (4 * (X - 1) / (4 * (X - 1) ^ 2 - 1)) = (-4) * (1 + a * (2 * X - 1)) / ((2 * X - 3) * (2 * X - 1) * (2 * X + 1)) := by
  subst esX
  grind

/-- The rule (X³E(X) − (X−1)³E(X−1))/(X³ − (X−1)³), designed to remove an error proportional to 1/X³, turns the term 1/X into (2X−1)/(3X²−3X+1). -/
theorem inverse_cubic_rule_residue_of_inverse_linear_term (X : ℝ) (hX : 0 < X) (hne : X ^ 3 - (X - 1) ^ 3 ≠ 0) (hne1 : X - 1 ≠ 0)
    (hne2 : 3 * X ^ 2 - 3 * X + 1 ≠ 0) :
    (X ^ 3 / X - (X - 1) ^ 3 / (X - 1)) / (X ^ 3 - (X - 1) ^ 3) = (2 * X - 1) / (3 * X ^ 2 - 3 * X + 1) := by
  grind

end PartialWaveTruncationAndExtrapolationOf
